import Mathlib

/-!
# Shape strain and shear for an invariant plane between two crystal lattices

A parent crystal transforms into a product lattice by a homogeneous deformation F = QU that leaves every vector of one plane unchanged. Here Q is a proper rotation and U a symmetric positive definite stretch with eigenvalues l1 ≤ 1 ≤ l3, the middle eigenvalue being exactly 1. The deformation then has the form F = I + b ⊗ m, where m is the unit normal of the invariant plane and b is the shape strain vector. The length of b is β = |b|. The component of b along m is the relative volume change, b·m = l1·l3 − 1, and the length of its component in the plane is the shear s.
-/

open Real

namespace ShapeStrainAndShearForAn

/-- The value β = l3 − l1 satisfies the equation for the length of the shape strain vector, β⁴ − 2(l1² + l3²)β² + (l3² − l1²)² = 0. -/
theorem shape_strain_magnitude_satisfies_quartic (l1 l3 : ℝ) (hl1 : 0 < l1) (hl3 : 0 < l3) :
    (l3 - l1) ^ 4 + (l3 ^ 2 - l1 ^ 2) ^ 2 = 2 * (l1 ^ 2 + l3 ^ 2) * (l3 - l1) ^ 2 := by
  ring

/-- With |b| = l3 − l1 and b·m = l1·l3 − 1, the squared shear s² = |b|² − (b·m)² equals (l3² − 1)(1 − l1²). -/
theorem shear_squared_eq_product_of_outer_stretch_terms (l1 l3 : ℝ) (hl1 : 0 < l1) (hl3 : 0 < l3) :
    (l3 - l1) ^ 2 - (l1 * l3 - 1) ^ 2 = (l3 ^ 2 - 1) * (1 - l1 ^ 2) := by
  ring

end ShapeStrainAndShearForAn
